import Mathlib

/-!
# Chlorine etching of germanium: coverage and flux order

Chlorine atoms arrive at a germanium surface with flux Γ per area and time. The surface has n sites per area, and chlorine fills a fraction th of them. An atom arriving at a vacant site reacts with probability s and fills it; one arriving at a filled site is reflected. Chlorine leaves in the etch product at the rate k·n·th per area, which restores vacant sites. Temperature is fixed, no ions arrive, and s, k and n do not depend on flux.

The dimensionless flux is x = s·Γ/(k·n). Steady balance of uptake and loss gives the coverage th = x/(1 + x), which the theorems take as given. The etch rate is proportional to th. The symbol sx stands for s/(1 + x), the reaction probability of an arriving atom averaged over vacant and filled sites, and g is a factor multiplying the flux.
-/

open Real

namespace ChlorineEtchingOfGermaniumCoverageAnd

/-- The reaction probability at a vacant site times the fraction of vacant sites equals s/(1 + x), where x is the dimensionless flux. -/
theorem vacant_site_probability_mul_vacant_fraction (x s sx th : ℝ) (hx : 0 < x) (hs : 0 < s) (esx : sx = s / (1 + x))
    (eth : th = x / (1 + x)) :
    s * (1 - th) = sx := by
  subst eth esx
  field_simp
  ring

/-- The logarithmic derivative of the steady coverage with respect to the logarithm of the flux equals the fraction of vacant sites. -/
theorem flux_order_of_coverage_eq_vacant_fraction (x th : ℝ) (hx : 0 < x) (eth : th = x / (1 + x)) :
    x * deriv (fun x ↦ log (x / (1 + x))) x = 1 - th := by
  subst eth
  have hder : HasDerivAt (fun x ↦ log (x / (1 + x))) _ x :=
    ((hasDerivAt_id' _).fun_div ((hasDerivAt_id' _).const_add 1) (by positivity)).log (by positivity)
  rw [hder.deriv]
  field_simp

/-- When the flux is multiplied by g, the steady coverage changes by the factor g/(1 + (g − 1)·th), where th is the coverage before the change. -/
theorem coverage_ratio_of_flux_multiplied (x g th : ℝ) (hx : 0 < x) (hg : 0 < g) (hne : 1 + (g - 1) * th ≠ 0)
    (eth : th = x / (1 + x)) :
    g * x / (1 + g * x) / th = g / (1 + (g - 1) * th) := by
  subst eth
  grind

end ChlorineEtchingOfGermaniumCoverageAnd
